import Mathlib

/-!
# Size and shape coordinates for the local energy of a two-electron cusp function

Two electrons move around a fixed nucleus of charge Z > 1/2 (nonrelativistic, atomic units). Their distances from the nucleus are ra and rb, their mutual distance is rc, and θ is the angle between their position vectors, with cos θ = (ra² + rb² − rc²)/(2·ra·rb). The function ψ = exp(−Z(ra + rb) + rc/2) has the local energy −Z² − 1/4 + Zg/2, where g = (ra + rb)(1 − cos θ)/rc.

Averages of this energy use the size s = ra + rb and the shape variables x = rc/s and y = (ra − rb)/rc; gxy denotes g in these variables. Taken as given are the volume element 8π²·ra·rb·rc d(ra) d(rb) d(rc), already integrated over orientations, and the Jacobian magnitude s²x/2 of the change to s, x, y. Both theorems assume s, x, y > 0, so ra > rb.
-/

open Real

namespace SizeAndShapeCoordinatesForThe

/-- With ra = s(1 + xy)/2, rb = s(1 − xy)/2 and rc = sx, the volume weight 8π²·ra·rb·rc times the Jacobian factor s²x/2 equals π²s⁵x²(1 − x²y²). -/
theorem volume_weight_in_size_shape_coordinates (s x y ra rb rc : ℝ) (hs : 0 < s) (hx : 0 < x) (hy : 0 < y)
    (era : ra = s * (1 + x * y) / 2) (erb : rb = s * (1 - x * y) / 2) (erc : rc = s * x) :
    8 * π ^ 2 * ra * rb * rc * s ^ 2 * x / 2 = π ^ 2 * s ^ 5 * x ^ 2 * (1 - x ^ 2 * y ^ 2) := by
  subst erc erb era
  ring

/-- With ra = s(1 + xy)/2, rb = s(1 − xy)/2, rc = sx and nonzero denominators, the factor g = (ra + rb)(1 − cos θ)/rc, with cos θ from the law of cosines, equals gxy = 2x(1 − y²)/(1 − x²y²), which does not contain the size s. -/
theorem local_energy_factor_in_shape_coordinates (s x y gxy ra rb rc : ℝ) (hs : 0 < s) (hx : 0 < x) (hy : 0 < y)
    (hne : 1 - x ^ 2 * y ^ 2 ≠ 0) (hne1 : 2 * ra * rb ≠ 0)
    (egxy : gxy = 2 * x * (1 - y ^ 2) / (1 - x ^ 2 * y ^ 2)) (era : ra = s * (1 + x * y) / 2)
    (erb : rb = s * (1 - x * y) / 2) (erc : rc = s * x) :
    (ra + rb) * (1 - (ra ^ 2 + rb ^ 2 - rc ^ 2) / (2 * ra * rb)) / rc = gxy := by
  subst erc erb era egxy
  grind

end SizeAndShapeCoordinatesForThe
